import Mathlib

/-!
# Neutron energy threshold for a memory upset by elastic nuclear recoil

A neutron of mass m, kinetic energy En and momentum p = √(2·m·En) scatters elastically and nonrelativistically off a free nucleus at rest, of mass a·m (a is the mass number). In the laboratory frame the nucleus recoils at angle phi to the incident direction. Conservation of energy and momentum gives it the momentum (2a/(a+1))·p·cos phi, taken here as given. The largest fraction of En transferred is f = 4a/(a+1)².

A memory cell flips when the recoil energy, all collected as ionization, reaches E₀. The threshold neutron energy is then E_th = E₀/f, so E_th/E₀ = (a+1)²/(4a); wrongly assuming full energy transfer would give E₀. With y = En/E_th and the centre-of-mass scattering angle θ, the recoil energy in units of E₀ is y·(1 − cos θ)/2. The variables a, m, En, phi and y are real and positive.
-/

open Real

namespace NeutronEnergyThresholdForAMemory

/-- A nucleus of mass a·m carrying twice the incident neutron momentum has kinetic energy 4·En/a. -/
theorem recoil_energy_at_twice_neutron_momentum (a m En : ℝ) (ha : 0 < a) (hm : 0 < m) (hEn : 0 < En) :
    (2 * √(2 * m * En)) ^ 2 / (2 * a * m) = 4 * En / a := by
  field_simp
  rw [Real.sq_sqrt (by positivity)]
  ring

/-- For phi > 0, a nucleus of mass a·m with the recoil momentum (2a/(a+1))·p·cos phi has kinetic energy f·En·cos² phi, where f = 4a/(a+1)². -/
theorem recoil_energy_at_recoil_angle (a m En phi : ℝ) (ha : 0 < a) (hm : 0 < m) (hEn : 0 < En) (hphi : 0 < phi) :
    (2 * a / (a + 1) * √(2 * m * En) * cos phi) ^ 2 / (2 * a * m) = 4 * a / (a + 1) ^ 2 * En * (cos phi) ^ 2 := by
  field_simp
  rw [Real.sq_sqrt (by positivity)]
  ring

/-- The largest energy transfer fraction f = 4a/(a+1)² equals 1 − ((a−1)/(a+1))². -/
theorem max_transfer_fraction_eq_one_sub_square (a : ℝ) (ha : 0 < a) :
    4 * a / (a + 1) ^ 2 = 1 - ((a - 1) / (a + 1)) ^ 2 := by
  field_simp
  ring

/-- The threshold ratio E_th/E₀ = (a+1)²/(4a) differs from 1, its value for full energy transfer, by (a−1)²/(4a). -/
theorem relative_threshold_excess (a : ℝ) (ha : 0 < a) :
    (a + 1) ^ 2 / (4 * a) - 1 = (a - 1) ^ 2 / (4 * a) := by
  field_simp
  ring

/-- The derivative of the threshold ratio (a+1)²/(4a) with respect to the mass number a is (a²−1)/(4a²). -/
theorem deriv_threshold_ratio_wrt_mass_number (a : ℝ) (ha : 0 < a) :
    deriv (fun a ↦ (a + 1) ^ 2 / (4 * a)) a = (a ^ 2 - 1) / (4 * a ^ 2) := by
  have hder : HasDerivAt (fun a ↦ (a + 1) ^ 2 / (4 * a)) _ a :=
    (((hasDerivAt_id' _).add_const 1).fun_pow 2).fun_div ((hasDerivAt_id' _).const_mul 4) (by positivity)
  rw [hder.deriv]
  ring

/-- Substituting 1 − 2/y for cos θ in y·(1 − cos θ)/2, the recoil energy in units of E₀, gives exactly 1, the value needed to flip the cell. -/
theorem scaled_recoil_energy_eq_one_at_critical_cosine (y : ℝ) (hy : 0 < y) :
    y * (1 - (1 - 2 / y)) / 2 = 1 := by
  field_simp
  ring

end NeutronEnergyThresholdForAMemory
